import Mathlib

/-!
# Coherent strain energy of a cubic layer on (001) and (111)

A uniform cubic layer lies coherently on an unstrained cubic substrate with parallel crystal axes. Elasticity is linear and the layer's surface is free of traction. The misfit strain is e = (a_s − a_f)/a_f, with a_s and a_f the relaxed lattice parameters of substrate and layer.

The layer has the elastic constants k11, k12 and k44 (C₁₁, C₁₂ and C₄₄), combined into Ks = k11 + 2·k12, Hs = k11 − k12 − 2·k44 and gs = k12 + k44; gg also stands for this last sum. For a surface with unit normal n, whose components nᵢ refer to the cube axes, T = Σᵢ nᵢ²/(k44 + Hs·nᵢ²). The elastic energy density is W = (e²/2)·[3·Ks − Ks²·T/(1 + gg·T)].
-/

open Real

namespace CoherentStrainEnergyOfACubic

/-- The factor T/(1 + gg·T) in the energy density has the derivative 1/(1 + gg·T)² with respect to T, for positive T and gg. -/
theorem deriv_orientation_factor (T gg : ℝ) (hT : 0 < T) (hgg : 0 < gg) :
    deriv (fun T ↦ T / (1 + gg * T)) T = 1 / (1 + gg * T) ^ 2 := by
  have hder : HasDerivAt (fun T ↦ T / (1 + gg * T)) _ T :=
    (hasDerivAt_id' _).fun_div (((hasDerivAt_id' _).const_mul gg).const_add 1) (by positivity)
  rw [hder.deriv]
  ring

/-- For a layer on (001), the expression for 2W/e², 3·Ks − Ks²/(k44 + Hs + gs), equals 2·Ks·(k11 − k12)/k11. -/
theorem energy_coefficient_001_eq (k11 k12 k44 Hs Ks gs : ℝ) (hk11 : 0 < k11) (hk12 : 0 < k12) (hk44 : 0 < k44)
    (hne : k44 + Hs + gs ≠ 0) (eHs : Hs = k11 - k12 - 2 * k44) (eKs : Ks = k11 + 2 * k12)
    (egs : gs = k12 + k44) :
    3 * Ks - Ks ^ 2 / (k44 + Hs + gs) = 2 * Ks * (k11 - k12) / k11 := by
  subst egs eKs eHs
  field_simp
  ring

/-- For a layer on (111), the expression for 2W/e², 3·Ks − Ks²/(k44 + Hs/3 + gs), equals 12·Ks·k44/(Ks + 4·k44). -/
theorem energy_coefficient_111_eq (k11 k12 k44 Hs Ks gs : ℝ) (hk11 : 0 < k11) (hk12 : 0 < k12) (hk44 : 0 < k44)
    (hne : k44 + Hs / 3 + gs ≠ 0) (eHs : Hs = k11 - k12 - 2 * k44) (eKs : Ks = k11 + 2 * k12)
    (egs : gs = k12 + k44) :
    3 * Ks - Ks ^ 2 / (k44 + Hs / 3 + gs) = 12 * Ks * k44 / (Ks + 4 * k44) := by
  subst egs eKs eHs
  grind

end CoherentStrainEnergyOfACubic
